import Mathlib

/-!
# Thermal noise factor of the square-law MOSFET

An n-channel MOSFET in strong inversion carries a drift current with constant mobility, in the gradual-channel approximation and with a uniform threshold voltage. The only noise is classical Nyquist noise from independent channel slices in local equilibrium, at frequencies low enough for the current to be uniform along the channel. The terminal voltages are fixed, and the transistor is not driven beyond the edge of saturation.

VD is the drain-source voltage, Vo the gate-source voltage minus the threshold voltage, and b the product of mobility, oxide capacitance per area and channel width. The ratio VD/Vo is d, and eta = 1 − VD/Vo. The noise factor gs is the one-sided spectral density of the drain current noise divided by 4kT times the channel conductance at zero drain voltage.
-/

open Real

namespace ThermalNoiseFactorOfTheSquare

/-- For eta ≠ 1, the noise factor written as (2/3)(1 − eta³)/(1 − eta²) equals the reduced form (2/3)(1 + eta + eta²)/(1 + eta). -/
theorem noise_factor_reduced_form (eta gs : ℝ) (heta : 0 < eta) (hne : 1 - eta ^ 2 ≠ 0)
    (egs : gs = 2 / 3 * (1 + eta + eta ^ 2) / (1 + eta)) :
    2 / 3 * (1 - eta ^ 3) / (1 - eta ^ 2) = gs := by
  subst egs
  field_simp
  ring

/-- The derivative of b(Vo·VD − VD²/2), the drain current times the channel length, with respect to the drain-source voltage VD is b(Vo − VD). -/
theorem deriv_current_times_length (b Vo VD : ℝ) (hb : 0 < b) (hVo : 0 < Vo) (hVD : 0 < VD) :
    deriv (fun VD ↦ b * (Vo * VD - VD ^ 2 / 2)) VD = b * (Vo - VD) := by
  have hder : HasDerivAt (fun VD ↦ b * (Vo * VD - VD ^ 2 / 2)) _ VD :=
    (((hasDerivAt_id' _).const_mul Vo).fun_sub (((hasDerivAt_id' _).fun_pow 2).div_const 2)).const_mul b
  rw [hder.deriv]
  ring

/-- The noise factor minus eta, which is the differential drain conductance relative to its value at zero drain voltage, equals (1 − eta)(2 + eta)/(3(1 + eta)). -/
theorem noise_factor_sub_differential_conductance (eta gs : ℝ) (heta : 0 < eta) (egs : gs = 2 / 3 * (1 + eta + eta ^ 2) / (1 + eta)) :
    gs - eta = (1 - eta) * (2 + eta) / (3 * (1 + eta)) := by
  subst egs
  field_simp
  ring

/-- The noise factor minus (1 + eta)/2, which is the ratio of drain current to drain voltage relative to the conductance at zero drain voltage, equals (1 − eta)²/(6(1 + eta)). -/
theorem noise_factor_sub_current_voltage_ratio (eta gs : ℝ) (heta : 0 < eta) (egs : gs = 2 / 3 * (1 + eta + eta ^ 2) / (1 + eta)) :
    gs - (1 + eta) / 2 = (1 - eta) ^ 2 / (6 * (1 + eta)) := by
  subst egs
  field_simp
  ring

/-- With eta = 1 − d, the noise factor equals 1 − d/2 + d²/(6(2 − d)), where d is the ratio VD/Vo. -/
theorem noise_factor_in_terms_of_drain_voltage_ratio (d : ℝ) (hd : 0 < d) (hne : 1 + (1 - d) ≠ 0) (hne1 : 6 * (2 - d) ≠ 0) :
    2 / 3 * (1 + (1 - d) + (1 - d) ^ 2) / (1 + (1 - d)) = 1 - d / 2 + d ^ 2 / (6 * (2 - d)) := by
  grind

end ThermalNoiseFactorOfTheSquare
